import Mathlib

/-!
# Dose sensitivity of HF conversion of Al₂O₃

HF gas converts Al₂O₃ into a fluoride layer. x is the converted depth, measured in the original oxide, p the HF pressure and dose the time integral of p. The dose sensitivity is d ln x/d ln dose.

In linear-parabolic growth, HF dissolves at the outer surface with concentration Hh·p, diffuses inward in a steady flux with diffusivity Dif, and reacts at the inner interface at the rate ks times its concentration there, per area. The layer is vf times as thick as the oxide it replaces, n is the number of HF molecules consumed per unit volume of oxide, and A = 2·Dif/(ks·vf).

For field-assisted growth, v = x/y − 1 is the integration variable in the sensitivity, where y is a depth below x. In self-limiting growth, dx/d(dose) = g(1 − x/X), with end depth X and g the value at zero depth.
-/

open Real

namespace DoseSensitivityOfHfConversionOf

/-- For the interface concentration Hh·p/(1 + ks·vf·x/Dif), the diffusive HF flux through the fluoride layer equals the reaction rate per area at the inner interface. -/
theorem diffusion_flux_eq_reaction_flux (x ks Dif vf Hh p : ℝ) (hx : 0 < x) (hks : 0 < ks) (hDif : 0 < Dif) (hvf : 0 < vf)
    (hHh : 0 < Hh) (hp : 0 < p) :
    Dif * (Hh * p - Hh * p / (1 + ks * vf * x / Dif)) / (vf * x) = ks * Hh * p / (1 + ks * vf * x / Dif) := by
  field_simp
  ring

/-- The HF flux divided by n, which is the growth rate of the converted depth, equals b·p/(2x + A) with b = 2·Dif·Hh/(vf·n) and A = 2·Dif/(ks·vf). -/
theorem growth_rate_eq_linear_parabolic_form (x ks Dif vf n Hh p : ℝ) (hx : 0 < x) (hks : 0 < ks) (hDif : 0 < Dif) (hvf : 0 < vf)
    (hn : 0 < n) (hHh : 0 < Hh) (hp : 0 < p) :
    ks * Hh * p / (n * (1 + ks * vf * x / Dif)) = p * (2 * Dif * Hh / (vf * n)) / (2 * x + 2 * Dif / (ks * vf)) := by
  field_simp
  ring

/-- The dose sensitivity of linear-parabolic growth, (x + A)/(2x + A), equals 1/2 plus the term A/(2(2x + A)). -/
theorem linear_parabolic_sensitivity_eq_half_add (x A : ℝ) (hx : 0 < x) (hA : 0 < A) :
    (x + A) / (2 * x + A) = 1 / 2 + A / (2 * (2 * x + A)) := by
  field_simp
  ring

/-- For the integration variable v of the field-assisted sensitivity, the product (1 + v)²(1 − 2v) equals 1 − 3v² − 2v³. -/
theorem field_assisted_bound_polynomial_expansion (v : ℝ) (hv : 0 < v) :
    (1 + v) ^ 2 * (1 - 2 * v) = 1 - 3 * v ^ 2 - 2 * v ^ 3 := by
  ring

/-- In linear-parabolic growth, the absolute depth spread per relative dose error is x(x + A)/(2x + A). Its derivative with respect to the depth x is (2x² + 2Ax + A²)/(2x + A)². -/
theorem deriv_linear_parabolic_depth_spread (x A : ℝ) (hx : 0 < x) (hA : 0 < A) :
    deriv (fun x ↦ x * (x + A) / (2 * x + A)) x = (2 * x ^ 2 + 2 * A * x + A ^ 2) / (2 * x + A) ^ 2 := by
  have hder : HasDerivAt (fun x ↦ x * (x + A) / (2 * x + A)) _ x :=
    ((hasDerivAt_id' _).fun_mul ((hasDerivAt_id' _).add_const A)).fun_div (((hasDerivAt_id' _).const_mul 2).add_const A) (by positivity)
  rw [hder.deriv]
  ring

/-- The depth X(1 − exp(−g·dose/X)) satisfies the self-limiting rate law: its derivative with respect to dose is g times one minus the ratio of this depth to X. -/
theorem self_limiting_depth_satisfies_rate_law (g X dose : ℝ) (hg : 0 < g) (hX : 0 < X) (hdose : 0 < dose) :
    deriv (fun dose ↦ X * (1 - exp ((-g) * dose / X))) dose = g * (1 - X * (1 - exp ((-g) * dose / X)) / X) := by
  have hder : HasDerivAt (fun dose ↦ X * (1 - exp ((-g) * dose / X))) _ dose :=
    ((((hasDerivAt_id' _).const_mul (-g)).div_const X).exp.const_sub 1).const_mul X
  rw [hder.deriv]
  field_simp
  ring

end DoseSensitivityOfHfConversionOf
